import Mathlib

/-!
# Bit-line coupling: identities for the response to a single cell

An infinite row of parallel bit lines is read simultaneously, one cell capacitor per line. The grounded load t > 0 is the cell capacitance plus the line's capacitance to fixed potentials. The capacitance y > 0 couples a line to each of its two nearest neighbours; farther coupling is neglected. By charge conservation, the settled voltage response G(n) at n lines from a unit source charge obeys

(t + 2y)G(n) − y[G(n−1) + G(n+1)] = 1 for n = 0, and 0 otherwise.

The bounded solution is G(n) = r^|n|/S, where S = √(t(t + 4y)) is an effective capacitance and r = (t + 2y − S)/(2y) is the decay ratio from one line to the next. Summed over all lines as a geometric series, this response is (1 + r)/((1 − r)S). The theorems prove two algebraic identities for these quantities.
-/

open Real

namespace BitLineCouplingIdentitiesForThe

/-- The coefficient t + 2y − 2yr, which multiplies G(0) in the source line's charge balance when G(n) = G(0)r^|n|, equals S = √(t(t + 4y)). -/
theorem source_line_coefficient_eq_effective_capacitance (t y S r : ℝ) (ht : 0 < t) (hy : 0 < y) (eS : S = √(t * (t + 4 * y)))
    (er : r = (t + 2 * y - S) / (2 * y)) :
    t + 2 * y - 2 * y * r = S := by
  subst er eS
  field_simp
  ring

/-- The closed form (1 + r)/((1 − r)S) of the response summed over all lines equals 1/t, the reciprocal of the grounded load, provided its denominator is nonzero. -/
theorem summed_response_closed_form_eq_inverse_grounded_load (t y S r : ℝ) (ht : 0 < t) (hy : 0 < y) (hne : (1 - r) * S ≠ 0)
    (eS : S = √(t * (t + 4 * y))) (er : r = (t + 2 * y - S) / (2 * y)) :
    (1 + r) / ((1 - r) * S) = 1 / t := by
  subst er eS
  grind

end BitLineCouplingIdentitiesForThe
